import Mathlib

/-!
# Natural length of a cylindrical gate-all-around cell: boundary condition and decay-length ratio

A fully depleted cylindrical channel of radius Rs and relative permittivity ε_s lies inside a coaxial oxide of thickness t and relative permittivity ε_ox. The potential φ is axially symmetric, and the flux in the oxide is assumed purely radial. With bs = (ε_s/ε_ox)·ln(1 + t/Rs), the gate imposes φ + bs·Rs·∂φ/∂r = Vs at r = Rs. Here r is the distance from the axis, Vs the gate voltage measured from flat band, and p0 the axis potential in the same cross-section.

The natural length λ is given by λ² = (1 + 2·bs)·Rs²/4. The decay lengths λₙ of the axis potential's response to the gate satisfy Σλₙ² = λ² and Σλₙ⁴ = λ⁴ − (1 + 4·bs)·Rs⁴/32; these sums are taken as given. The ratio Σλₙ⁴/λ⁴ bounds λ₁²/λ² from below, where λ₁ is the longest decay length.
-/

open Real

namespace NaturalLengthOfACylindricalGate

/-- For positive Rs, bs, Vs and p0, the parabolic potential φ(r) = p0 + (Vs − p0)·r²/((1 + 2·bs)·Rs²) satisfies the boundary condition φ + bs·Rs·∂φ/∂r = Vs at the channel surface r = Rs. -/
theorem parabolic_potential_satisfies_gate_boundary_condition (Rs bs Vs p0 : ℝ) (hRs : 0 < Rs) (hbs : 0 < bs) (hVs : 0 < Vs) (hp0 : 0 < p0) :
    p0 + (Vs - p0) * Rs ^ 2 / ((1 + 2 * bs) * Rs ^ 2) + bs * Rs * deriv (fun r ↦ p0 + (Vs - p0) * r ^ 2 / ((1 + 2 * bs) * Rs ^ 2)) Rs = Vs := by
  have hder : HasDerivAt (fun r ↦ p0 + (Vs - p0) * r ^ 2 / ((1 + 2 * bs) * Rs ^ 2)) _ Rs :=
    ((((hasDerivAt_id' _).fun_pow 2).const_mul (Vs - p0)).div_const ((1 + 2 * bs) * Rs ^ 2)).const_add p0
  rw [hder.deriv]
  field_simp
  ring

/-- For positive bs, the expression for Σλₙ⁴/λ⁴, namely λ⁴ − (1 + 4·bs)·Rs⁴/32 divided by λ⁴, with lengths in units of Rs so that λ² = (1 + 2·bs)/4, equals 1 − (1 + 4·bs)/(2·(1 + 2·bs)²). -/
theorem decay_length_fourth_power_ratio_simplifies (bs : ℝ) (hbs : 0 < bs) :
    (((1 + 2 * bs) / 4) ^ 2 - (1 + 4 * bs) / 32) / ((1 + 2 * bs) / 4) ^ 2 = 1 - (1 + 4 * bs) / (2 * (1 + 2 * bs) ^ 2) := by
  field_simp
  ring

end NaturalLengthOfACylindricalGate
